import Mathlib

/-!
# Drain coupling and barrier lowering in a two-node model of a floating-gate cell

A subthreshold floating-gate cell is modelled by two nodes. The floating gate (potential vf, charge qq) couples through capacitances cg, cd, cs, co to control gate (voltage vg), drain (voltage vd), ground and the channel barrier node (potential ps), which couples through cj to drain and cb to ground. The nodes' total capacitances are ct and cz respectively; dl = ct·cz − co². The assumed current is i0·exp(ps/vt), with constant i0 and thermal voltage vt; threshold is ps = pt. This current is curC in the cell and curD in the dummy transistor, where vg drives the floating gate directly. The couplings are ag = ∂vf/∂vg and ad = ∂vf/∂vd at constant charge. The dummy and cell thresholds fall by ss and msym per unit drain voltage. Finally, ks = co²/(ct·cz), and cj2 is cj plus co·dd/ct for a capacitance shift dd.
-/

open Real

namespace DrainCouplingAndBarrierLoweringIn

/-- With the given expressions for the node potentials vf and ps, the charges on the four capacitances of the floating gate add up to the stored charge qq. -/
theorem node_potentials_satisfy_floating_gate_charge_balance (cg cd cs co cj cb vg vd qq ct cz dl ps vf : ℝ) (hcg : 0 < cg) (hcd : 0 < cd)
    (hcs : 0 < cs) (hco : 0 < co) (hcj : 0 < cj) (hcb : 0 < cb) (hne : dl ≠ 0)
    (ect : ct = cg + cd + cs + co) (ecz : cz = co + cj + cb) (edl : dl = ct * cz - co ^ 2)
    (eps : ps = (co * (cg * vg + qq) + (co * cd + ct * cj) * vd) / dl)
    (evf : vf = (cz * (cg * vg + qq) + (cz * cd + co * cj) * vd) / dl) :
    cg * (vf - vg) + cd * (vf - vd) + cs * vf + co * (vf - ps) = qq := by
  subst evf eps edl ecz ect
  grind

/-- The same expressions for vf and ps satisfy the charge balance of the barrier node. -/
theorem node_potentials_satisfy_barrier_charge_balance (cg cd cs co cj cb vg vd qq ct cz dl ps vf : ℝ) (hcg : 0 < cg) (hcd : 0 < cd)
    (hcs : 0 < cs) (hco : 0 < co) (hcj : 0 < cj) (hcb : 0 < cb) (hne : dl ≠ 0)
    (ect : ct = cg + cd + cs + co) (ecz : cz = co + cj + cb) (edl : dl = ct * cz - co ^ 2)
    (eps : ps = (co * (cg * vg + qq) + (co * cd + ct * cj) * vd) / dl)
    (evf : vf = (cz * (cg * vg + qq) + (cz * cd + co * cj) * vd) / dl) :
    co * ps + cj * (ps - vd) + cb * ps = co * vf := by
  subst evf eps edl ecz ect
  field_simp
  ring

/-- The swing of the dummy transistor, in gate voltage per decade of current at fixed drain voltage, is cz·vt·ln 10/co. -/
theorem dummy_subthreshold_swing (co cj cb vt i0 vg vd cz curD : ℝ) (hco : 0 < co) (hcj : 0 < cj) (hcb : 0 < cb)
    (hvt : 0 < vt) (hi0 : 0 < i0)
    (hne : deriv (fun vg ↦ i0 * exp ((co * vg + cj * vd) / ((co + cj + cb) * vt))) vg ≠ 0)
    (ecz : cz = co + cj + cb) (ecurD : curD = i0 * exp ((co * vg + cj * vd) / (cz * vt))) :
    log 10 * curD / deriv (fun vg ↦ i0 * exp ((co * vg + cj * vd) / ((co + cj + cb) * vt))) vg = cz * vt * log 10 / co := by
  subst ecurD ecz
  have hder : HasDerivAt (fun vg ↦ i0 * exp ((co * vg + cj * vd) / ((co + cj + cb) * vt))) _ vg :=
    ((((hasDerivAt_id' _).const_mul co).add_const (cj * vd)).div_const ((co + cj + cb) * vt)).exp.const_mul i0
  rw [hder.deriv]
  field_simp

/-- The swing of the cell, in control-gate voltage per decade of current at fixed drain voltage and charge, is dl·vt·ln 10/(co·cg). -/
theorem cell_subthreshold_swing (cg cd cs co cj cb vt i0 vg vd qq ct cz dl ps curC : ℝ) (hcg : 0 < cg) (hcd : 0 < cd)
    (hcs : 0 < cs) (hco : 0 < co) (hcj : 0 < cj) (hcb : 0 < cb) (hvt : 0 < vt) (hi0 : 0 < i0)
    (hne : dl ≠ 0)
    (hne1 : deriv (fun vg ↦ i0 * exp ((co * (cg * vg + qq) + (co * cd + (cg + cd + cs + co) * cj) * vd) / ((cg + cd + cs + co) * (co + cj + cb) - co ^ 2) / vt)) vg ≠ 0)
    (hne2 : (cg + cd + cs + co) * (co + cj + cb) - co ^ 2 ≠ 0) (ect : ct = cg + cd + cs + co)
    (ecz : cz = co + cj + cb) (edl : dl = ct * cz - co ^ 2)
    (eps : ps = (co * (cg * vg + qq) + (co * cd + ct * cj) * vd) / dl)
    (ecurC : curC = i0 * exp (ps / vt)) :
    log 10 * curC / deriv (fun vg ↦ i0 * exp ((co * (cg * vg + qq) + (co * cd + (cg + cd + cs + co) * cj) * vd) / ((cg + cd + cs + co) * (co + cj + cb) - co ^ 2) / vt)) vg = dl * vt * log 10 / (co * cg) := by
  subst ecurC eps edl ecz ect
  have hder : HasDerivAt (fun vg ↦ i0 * exp ((co * (cg * vg + qq) + (co * cd + (cg + cd + cs + co) * cj) * vd) / ((cg + cd + cs + co) * (co + cj + cb) - co ^ 2) / vt)) _ vg :=
    (((((((hasDerivAt_id' _).const_mul cg).add_const qq).const_mul co).add_const ((co * cd + (cg + cd + cs + co) * cj) * vd)).div_const ((cg + cd + cs + co) * (co + cj + cb) - co ^ 2)).div_const vt).exp.const_mul i0
  rw [hder.deriv]
  field_simp

/-- The drain coupling ad and the dummy's barrier-lowering coefficient ss = cj/co add up to cz·(co·cd + ct·cj)/(co·dl). -/
theorem drain_coupling_plus_barrier_lowering (cg cd cs co cj cb cz ct dl ad ss : ℝ) (hcg : 0 < cg) (hcd : 0 < cd) (hcs : 0 < cs)
    (hco : 0 < co) (hcj : 0 < cj) (hcb : 0 < cb) (hne : dl ≠ 0) (hne1 : co * dl ≠ 0)
    (ecz : cz = co + cj + cb) (ect : ct = cg + cd + cs + co) (edl : dl = ct * cz - co ^ 2)
    (ead : ad = (cz * cd + co * cj) / dl) (ess : ss = cj / co) :
    ad + ss = cz * (co * cd + ct * cj) / (co * dl) := by
  subst ess ead edl ect ecz
  grind

/-- The derivative of the model cell's threshold voltage with respect to the drain voltage, at constant charge, is −(ad + ss)/ag. -/
theorem cell_threshold_drain_slope (cg cd cs co cj cb pt vd qq cz ct dl ad ag ss : ℝ) (hcg : 0 < cg) (hcd : 0 < cd)
    (hcs : 0 < cs) (hco : 0 < co) (hcj : 0 < cj) (hcb : 0 < cb) (hpt : 0 < pt) (hne : dl ≠ 0)
    (hne1 : ag ≠ 0) (ecz : cz = co + cj + cb) (ect : ct = cg + cd + cs + co)
    (edl : dl = ct * cz - co ^ 2) (ead : ad = (cz * cd + co * cj) / dl)
    (eag : ag = cz * cg / dl) (ess : ss = cj / co) :
    deriv (fun vd ↦ ((cg + cd + cs + co) * (co + cj + cb) - co ^ 2) * pt / (co * cg) - qq / cg - (co * cd + (cg + cd + cs + co) * cj) / (co * cg) * vd) vd = (-(ad + ss)) / ag := by
  subst ess eag ead edl ect ecz
  have hder : HasDerivAt (fun vd ↦ ((cg + cd + cs + co) * (co + cj + cb) - co ^ 2) * pt / (co * cg) - qq / cg - (co * cd + (cg + cd + cs + co) * cj) / (co * cg) * vd) _ vd :=
    ((hasDerivAt_id' _).const_mul ((co * cd + (cg + cd + cs + co) * cj) / (co * cg))).const_sub (((cg + cd + cs + co) * (co + cj + cb) - co ^ 2) * pt / (co * cg) - qq / cg)
  rw [hder.deriv]
  field_simp
  ring

/-- The fall of the cell threshold per unit drain voltage is msym = (cd/ct + ss)/(cg/ct), where cd/ct and cg/ct are the drain and gate couplings at fixed barrier potential. -/
theorem threshold_slope_from_fixed_barrier_couplings (cg cd cs co cj ct msym ss : ℝ) (hcg : 0 < cg) (hcd : 0 < cd) (hcs : 0 < cs)
    (hco : 0 < co) (hcj : 0 < cj) (ect : ct = cg + cd + cs + co)
    (emsym : msym = (co * cd + ct * cj) / (co * cg)) (ess : ss = cj / co) :
    msym = (cd / ct + ss) / (cg / ct) := by
  subst ess emsym ect
  field_simp

/-- The gate coupling ag equals the gate coupling at fixed barrier potential, cg/ct, divided by 1 − ks. -/
theorem gate_coupling_from_fixed_barrier_gate_coupling (cg cd cs co cj cb cz ct dl ag ks : ℝ) (hcg : 0 < cg) (hcd : 0 < cd) (hcs : 0 < cs)
    (hco : 0 < co) (hcj : 0 < cj) (hcb : 0 < cb) (hne : dl ≠ 0) (hne1 : 1 - ks ≠ 0)
    (ecz : cz = co + cj + cb) (ect : ct = cg + cd + cs + co) (edl : dl = ct * cz - co ^ 2)
    (eag : ag = cz * cg / dl) (eks : ks = co ^ 2 / (ct * cz)) :
    ag = cg / ct / (1 - ks) := by
  subst eks eag edl ect ecz
  field_simp

/-- Changing the capacitance between barrier node and drain from cj to cj + co·dd/ct changes the dummy's barrier-lowering coefficient from ss to ss + dd/ct. -/
theorem barrier_lowering_shift_under_drain_capacitance_change (cg cd cs co cj dd ct cj2 ss : ℝ) (hcg : 0 < cg) (hcd : 0 < cd) (hcs : 0 < cs)
    (hco : 0 < co) (hcj : 0 < cj) (ect : ct = cg + cd + cs + co)
    (ecj2 : cj2 = cj + co * dd / ct) (ess : ss = cj / co) :
    cj2 / co = ss + dd / ct := by
  subst ess ecj2 ect
  field_simp

end DrainCouplingAndBarrierLoweringIn
